import Mathlib

/-!
# Leggett–Garg correlator of a driven, dephased qubit

A qubit is driven resonantly at angular Rabi frequency Ω, without energy relaxation. Drive noise dephases it about x at rate γ, a monitor about z at rate Γ. Put th = Ωτ for lag τ, g = γ/Ω and mu = Γ/Ω. The σz correlator is the solution z of the Bloch equations dy/dth = −z − (g + mu)y, dz/dth = y − gz starting from (y, z) = (0, 1).

For mu < 2, w = √(1 − mu²/4), and yc and zc are the closed forms for y and z. For g = 0 and mu > 2, the decay rates in units of Ω are lam = mu/2 + √(mu²/4 − 1) and 1/lam, rr = 1/lam², and zo is the closed form for z.

For n readings spaced by th, the excess over the Leggett–Garg bound is (n − 1)z(th) − z((n − 1)th) − (n − 2).
-/

open Real

namespace LeggettGargCorrelatorOfADriven

/-- For positive th and g and 0 < mu < 2, the damped oscillating closed forms satisfy the Bloch equation for z: the derivative of zc with respect to th is yc − g·zc. -/
theorem underdamped_solution_satisfies_z_bloch_equation (th g mu w yc zc : ℝ) (hth : 0 < th) (hg : 0 < g) (hmu : 0 < mu) (hne : w ≠ 0)
    (hne1 : 2 * w ≠ 0) (hne2 : 2 * √(1 - mu ^ 2 / 4) ≠ 0) (ew : w = √(1 - mu ^ 2 / 4))
    (eyc : yc = (-exp ((-(g + mu / 2)) * th)) * sin (w * th) / w)
    (ezc : zc = exp ((-(g + mu / 2)) * th) * (cos (w * th) + mu * sin (w * th) / (2 * w))) :
    deriv (fun th ↦ exp ((-(g + mu / 2)) * th) * (cos (√(1 - mu ^ 2 / 4) * th) + mu * sin (√(1 - mu ^ 2 / 4) * th) / (2 * √(1 - mu ^ 2 / 4)))) th = yc - g * zc := by
  subst ezc eyc ew
  have hder : HasDerivAt (fun th ↦ exp ((-(g + mu / 2)) * th) * (cos (√(1 - mu ^ 2 / 4) * th) + mu * sin (√(1 - mu ^ 2 / 4) * th) / (2 * √(1 - mu ^ 2 / 4)))) _ th :=
    ((hasDerivAt_id' _).const_mul (-(g + mu / 2))).exp.fun_mul (((hasDerivAt_id' _).const_mul (√(1 - mu ^ 2 / 4))).cos.fun_add ((((hasDerivAt_id' _).const_mul (√(1 - mu ^ 2 / 4))).sin.const_mul mu).div_const (2 * √(1 - mu ^ 2 / 4))))
  rw [hder.deriv]
  grind

/-- For positive th and g and 0 < mu < 2, the damped oscillating closed forms satisfy the Bloch equation for y: the derivative of yc with respect to th is −zc − (g + mu)·yc. -/
theorem underdamped_solution_satisfies_y_bloch_equation (th g mu w yc zc : ℝ) (hth : 0 < th) (hg : 0 < g) (hmu : 0 < mu) (hne : w ≠ 0)
    (hne1 : 2 * w ≠ 0) (hne2 : √(1 - mu ^ 2 / 4) ≠ 0) (ew : w = √(1 - mu ^ 2 / 4))
    (eyc : yc = (-exp ((-(g + mu / 2)) * th)) * sin (w * th) / w)
    (ezc : zc = exp ((-(g + mu / 2)) * th) * (cos (w * th) + mu * sin (w * th) / (2 * w))) :
    deriv (fun th ↦ (-exp ((-(g + mu / 2)) * th)) * sin (√(1 - mu ^ 2 / 4) * th) / √(1 - mu ^ 2 / 4)) th = (-zc) - (g + mu) * yc := by
  subst ezc eyc ew
  have hder : HasDerivAt (fun th ↦ (-exp ((-(g + mu / 2)) * th)) * sin (√(1 - mu ^ 2 / 4) * th) / √(1 - mu ^ 2 / 4)) _ th :=
    (((hasDerivAt_id' _).const_mul (-(g + mu / 2))).exp.fun_neg.fun_mul ((hasDerivAt_id' _).const_mul (√(1 - mu ^ 2 / 4))).sin).div_const (√(1 - mu ^ 2 / 4))
  rw [hder.deriv]
  grind

/-- For the overdamped correlator zo = (exp(−th/lam) − rr·exp(−lam·th))/(1 − rr), the Leggett–Garg excess for n equally spaced readings equals (rr·f(lam·th) − f(th/lam))/(1 − rr), where f(u) = n − 2 − (n − 1)·exp(−u) + exp(−(n − 1)u). -/
theorem overdamped_leggett_garg_excess_closed_form (th lam n rr zo : ℝ) (hth : 0 < th) (hlam : 0 < lam) (hn : 0 < n) (hne : 1 - rr ≠ 0)
    (hne1 : 1 - 1 / lam ^ 2 ≠ 0) (err : rr = 1 / lam ^ 2)
    (ezo : zo = (exp ((-th) / lam) - rr * exp ((-lam) * th)) / (1 - rr)) :
    (n - 1) * zo - (exp ((-((n - 1) * th)) / lam) - 1 / lam ^ 2 * exp ((-lam) * ((n - 1) * th))) / (1 - 1 / lam ^ 2) - (n - 2) = (rr * (n - 2 - (n - 1) * exp (-(lam * th)) + exp ((-(n - 1)) * (lam * th))) - (n - 2 - (n - 1) * exp (-(th / lam)) + exp ((-(n - 1)) * (th / lam)))) / (1 - rr) := by
  subst ezo err
  grind

end LeggettGargCorrelatorOfADriven
